import Mathlib

/-!
# Algebra of the bistability threshold in a nonlinearly damped resonator, with and without stress memory

A weakly nonlinear, weakly damped resonator driven near its natural angular frequency wv obeys ẍ + γẋ + wv²·x + al·x³ + et·x²ẋ = F·cos(ωt). Write uv for the squared amplitude, dl = ω−wv for the detuning, and gv = γ/2. First-order averaging gives the frequency shift kv·uv and amplitude damping rate gv+dv·uv, with kv = 3al/(8wv), dv = et/8. Steady states satisfy G(uv) = uv·[(dl−kv·uv)²+(gv+dv·uv)²] = F²/(4wv²). Bistability requires two distinct positive roots of G′ and is absent precisely when √3·dv ≥ kv. Define P = kv·dl−gv·dv and R = kv·gv+dv·dl.

For a taut bridge with stress memory (standard linear solid, unrelaxed-to-relaxed modulus ratio 1+rv, relaxation time τ short compared with envelope changes), instead kv = al·(3+p)/(8wv) and dv = al·m/(8wv), where sv = 2wv·τ, p = rv·sv²/(1+sv²), m = rv·sv/(1+sv²). All theorem variables are positive.
-/

open Real

namespace AlgebraOfTheBistabilityThresholdIn

/-- The derivative of the steady-state function G with respect to the squared amplitude uv is the quadratic 3(kv² + dv²)·uv² − 4P·uv + dl² + gv². -/
theorem steady_state_function_derivative (kv dv gv uv dl : ℝ) (hkv : 0 < kv) (hdv : 0 < dv) (hgv : 0 < gv) (huv : 0 < uv)
    (hdl : 0 < dl) :
    deriv (fun uv ↦ uv * ((dl - kv * uv) ^ 2 + (gv + dv * uv) ^ 2)) uv = 3 * (kv ^ 2 + dv ^ 2) * uv ^ 2 - 4 * (kv * dl - gv * dv) * uv + dl ^ 2 + gv ^ 2 := by
  have hder : HasDerivAt (fun uv ↦ uv * ((dl - kv * uv) ^ 2 + (gv + dv * uv) ^ 2)) _ uv :=
    (hasDerivAt_id' _).fun_mul (((((hasDerivAt_id' _).const_mul kv).const_sub dl).fun_pow 2).fun_add ((((hasDerivAt_id' _).const_mul dv).const_add gv).fun_pow 2))
  rw [hder.deriv]
  ring

/-- The product (kv² + dv²)(dl² + gv²), which enters the discriminant of G′, equals P² + R². -/
theorem coefficient_product_eq_sum_of_squares (kv dv gv dl : ℝ) (hkv : 0 < kv) (hdv : 0 < dv) (hgv : 0 < gv) (hdl : 0 < dl) :
    (kv ^ 2 + dv ^ 2) * (dl ^ 2 + gv ^ 2) = (kv * dl - gv * dv) ^ 2 + (kv * gv + dv * dl) ^ 2 := by
  ring

/-- The difference P − √3·R, written as a linear function of the detuning dl, is dl·(kv − √3·dv) − gv·(dv + √3·kv). -/
theorem bistability_margin_linear_in_detuning (kv dv gv dl : ℝ) (hkv : 0 < kv) (hdv : 0 < dv) (hgv : 0 < gv) (hdl : 0 < dl) :
    kv * dl - gv * dv - √3 * (kv * gv + dv * dl) = dl * (kv - √3 * dv) - gv * (dv + √3 * kv) := by
  ring

/-- With the memoryless coefficients dv = et/8 and kv = 3al/(8wv), the difference √3·dv − kv equals √3·(et·wv − √3·al)/(8wv). -/
theorem suppression_margin_without_memory (wv al et : ℝ) (hwv : 0 < wv) (hal : 0 < al) (het : 0 < et) :
    √3 * et / 8 - 3 * al / (8 * wv) = √3 * (et * wv - √3 * al) / (8 * wv) := by
  grind

/-- For the bridge with stress memory, √3·m − p − 3 multiplied by 1 + sv² equals rv·sv·(√3 − sv) − 3(1 + sv²). -/
theorem suppression_margin_with_memory_cleared_denominator (rv sv : ℝ) (hrv : 0 < rv) (hsv : 0 < sv) :
    (√3 * rv * sv / (1 + sv ^ 2) - rv * sv ^ 2 / (1 + sv ^ 2) - 3) * (1 + sv ^ 2) = rv * sv * (√3 - sv) - 3 * (1 + sv ^ 2) := by
  field_simp

end AlgebraOfTheBistabilityThresholdIn
